import Mathlib

/-!
# Phase-locked resonance tracking with a controller zero that misses the resonator pole

A phase-locked loop tracks the resonance of a linear, air-damped cantilever mode with amplitude decay rate r. The phase error is small, all rates and frequency shifts lie far below the resonance frequency, and the delay-free detector is the only noise source. With z the Laplace variable, taken here as real and positive, the resonator's phase response is 1/(z + r) and the controller is k(1 + rc/z), with gain k and zero at −rc. Their product is the open-loop gain L. The response of the drive frequency to a resonance shift is T = L/(1 + L), and T₀ is that of the matched loop, rc = r. The relative mismatch is ep = (rc − r)/r, so rc = r(1 + ep). At angular frequency w, the output frequency-noise spectrum is proportional to (w² + r²)|T(iw)|².
-/

open Real

namespace PhaseLockedResonanceTrackingWithA

/-- The closed-loop response L/(1 + L) equals k(z + rc)/D, with characteristic polynomial D = z² + (k + r)z + k·rc. -/
theorem closed_loop_response (z k r rc : ℝ) (hz : 0 < z) (hk : 0 < k) (hr : 0 < r) (hrc : 0 < rc) :
    k * (1 + rc / z) / (z + r) / (1 + k * (1 + rc / z) / (z + r)) = k * (z + rc) / (z ^ 2 + (k + r) * z + k * rc) := by
  field_simp
  ring

/-- The transfer function from detector noise to drive frequency, the controller divided by 1 + L, equals (z + r) times the closed-loop response T. -/
theorem detector_noise_transfer (z k r rc : ℝ) (hz : 0 < z) (hk : 0 < k) (hr : 0 < r) (hrc : 0 < rc) :
    k * (1 + rc / z) / (1 + k * (1 + rc / z) / (z + r)) = (z + r) * k * (z + rc) / (z ^ 2 + (k + r) * z + k * rc) := by
  field_simp
  ring

/-- For rc = r the closed-loop response reduces to the first-order form T₀ = k/(z + k). -/
theorem matched_response_is_first_order (z k r : ℝ) (hz : 0 < z) (hk : 0 < k) (hr : 0 < r) :
    k * (z + r) / (z ^ 2 + (k + r) * z + k * r) = k / (z + k) := by
  field_simp
  ring

/-- For a mismatch ep > 0, the characteristic polynomial equals the matched one, (z + k)(z + r), plus ep·k·r. -/
theorem characteristic_polynomial_with_mismatch (z k r ep : ℝ) (hz : 0 < z) (hk : 0 < k) (hr : 0 < r) (hep : 0 < ep) :
    z ^ 2 + (k + r) * z + k * r * (1 + ep) = (z + k) * (z + r) + ep * k * r := by
  ring

/-- For a mismatch ep > 0, the response ratio T/T₀ equals 1 + ep·r·z/D, where D = (z + k)(z + r) + ep·k·r. -/
theorem mismatched_to_matched_response_ratio (z k r ep : ℝ) (hz : 0 < z) (hk : 0 < k) (hr : 0 < r) (hep : 0 < ep) :
    (z + r * (1 + ep)) * (z + k) / (z ^ 2 + (k + r) * z + k * r * (1 + ep)) = 1 + ep * r * z / ((z + k) * (z + r) + ep * k * r) := by
  field_simp
  ring

/-- The derivative of the response ratio T/T₀ with respect to the mismatch ep, at ep = 0, is r·z/((z + r)(z + k)). -/
theorem response_ratio_derivative_at_zero_mismatch (z k r : ℝ) (hz : 0 < z) (hk : 0 < k) (hr : 0 < r)
    (hne : z ^ 2 + (k + r) * z + k * r * (1 + 0) ≠ 0) :
    deriv (fun ep ↦ (z + r * (1 + ep)) * (z + k) / (z ^ 2 + (k + r) * z + k * r * (1 + ep))) 0 = r * z / ((z + r) * (z + k)) := by
  have hder : HasDerivAt (fun ep ↦ (z + r * (1 + ep)) * (z + k) / (z ^ 2 + (k + r) * z + k * r * (1 + ep))) _ 0 :=
    (((((hasDerivAt_id' _).const_add 1).const_mul r).const_add z).mul_const (z + k)).fun_div ((((hasDerivAt_id' _).const_add 1).const_mul (k * r)).const_add (z ^ 2 + (k + r) * z)) (by positivity)
  rw [hder.deriv]
  field_simp
  ring

/-- The coefficient of ep in the relative change of the noise spectrum, 2r(k + r)w²/((w² + r²)(w² + k²)), takes the value 2r/(k + r) at w = √(k·r). -/
theorem first_order_noise_coefficient_at_geometric_mean (k r : ℝ) (hk : 0 < k) (hr : 0 < r) :
    2 * r * (k + r) * (√(k * r)) ^ 2 / (((√(k * r)) ^ 2 + r ^ 2) * ((√(k * r)) ^ 2 + k ^ 2)) = 2 * r / (k + r) := by
  field_simp
  rw [Real.sq_sqrt (by positivity)]
  ring

/-- The ratio of mismatched to matched noise spectra, |T(iw)|²/|T₀(iw)|² written out in real form, equals 1 + (2μ + μ²)/(1 + y²), where μ = (rc − r)/(k + r) and y = (w² − k·rc)/(w(k + r)). -/
theorem mismatched_to_matched_noise_ratio (w k r rc : ℝ) (hw : 0 < w) (hk : 0 < k) (hr : 0 < r) (hrc : 0 < rc)
    (hne : (k * rc - w ^ 2) ^ 2 + w ^ 2 * (k + r) ^ 2 ≠ 0)
    (hne1 : 1 + ((w ^ 2 - k * rc) / (w * (k + r))) ^ 2 ≠ 0) :
    (w ^ 2 + rc ^ 2) * (w ^ 2 + k ^ 2) / ((k * rc - w ^ 2) ^ 2 + w ^ 2 * (k + r) ^ 2) = 1 + (2 * (rc - r) / (k + r) + ((rc - r) / (k + r)) ^ 2) / (1 + ((w ^ 2 - k * rc) / (w * (k + r))) ^ 2) := by
  field_simp
  ring

end PhaseLockedResonanceTrackingWithA
